import Mathlib

/-!
# Egg-box ripple of Gaussian projectors on a real-space grid

An atom at (X, Y, Z) carries s and p Gaussian projectors and orbitals that move rigidly with it. Their overlaps are summed on a fixed cubic grid of spacing h, so the nonlocal energy, quadratic in the overlaps, ripples with position. Let a be the sum of the projector and orbital exponents, and σ = π²/(ah²).

The variable qq is exp(−σ), and cx, cy, cz are cos(2πX/h), cos(2πY/h), cos(2πZ/h). Keeping the first harmonic along each axis, the s–s overlap divided by its continuum value is (1 + 2·qq·cx)(1 + 2·qq·cy)(1 + 2·qq·cz).

The variable y is σ. For σ > 3/2, the p shell's force amplitude per axis, to first order in qq, is 8√a·|E_p| times √y·(2y/3 − 1)·exp(−y), where E_p is the p shell's continuum energy.
-/

open Real

namespace EggBoxRippleOfGaussianProjectors

/-- For positive cosines cx, cy, cz, the square of the relative s–s overlap, with the first harmonic kept along each axis, has derivative 4(cx + cy + cz) with respect to qq at qq = 0. -/
theorem squared_s_overlap_first_order_coefficient (cx cy cz : ℝ) (hcx : 0 < cx) (hcy : 0 < cy) (hcz : 0 < cz) :
    deriv (fun qq ↦ ((1 + 2 * qq * cx) * (1 + 2 * qq * cy) * (1 + 2 * qq * cz)) ^ 2) 0 = 4 * (cx + cy + cz) := by
  have hder : HasDerivAt (fun qq ↦ ((1 + 2 * qq * cx) * (1 + 2 * qq * cy) * (1 + 2 * qq * cz)) ^ 2) _ 0 :=
    ((((((hasDerivAt_id' _).const_mul 2).mul_const cx).const_add 1).fun_mul ((((hasDerivAt_id' _).const_mul 2).mul_const cy).const_add 1)).fun_mul ((((hasDerivAt_id' _).const_mul 2).mul_const cz).const_add 1)).fun_pow 2
  rw [hder.deriv]
  ring

/-- For y = σ > 0, the factor √y·(2y/3 − 1)·exp(−y) in the p shell's first-order force amplitude has derivative −(4y² − 12y + 3)·exp(−y)/(6√y) with respect to y. -/
theorem p_shell_force_factor_derivative (y : ℝ) (hy : 0 < y) :
    deriv (fun y ↦ √y * (2 * y / 3 - 1) * exp (-y)) y = (-(4 * y ^ 2 - 12 * y + 3)) * exp (-y) / (6 * √y) := by
  have hder : HasDerivAt (fun y ↦ √y * (2 * y / 3 - 1) * exp (-y)) _ y :=
    (((hasDerivAt_id' _).sqrt (by positivity)).fun_mul ((((hasDerivAt_id' _).const_mul 2).div_const 3).sub_const 1)).fun_mul (hasDerivAt_id' _).fun_neg.exp
  rw [hder.deriv]
  field_simp
  rw [Real.sq_sqrt (by positivity)]
  ring

end EggBoxRippleOfGaussianProjectors
